import Mathlib

/-!
# Silicon oxidation with a retained fluorine dose: flux, growth rate and equivalent thickness

An oxide of thickness x grows on silicon while retaining Q fluorine atoms per area. Fluorine at concentration c raises the oxidant diffusivity from D0 to D0(1 + gc), with g constant; q = gQ is a length, and u = x/q. The oxidant flux J is quasi-steady and obeys Fick's law. The outer surface is held at the solubility Cs, and the interface consumes oxidant with first-order rate constant k, so the concentration there is J/k. New oxide takes up N oxidant molecules per volume, so it grows at the rate J/N. The equivalent thickness ell = ∫ dz/(1 + gc), integrated across the film, is the thickness of fluorine-free oxide with the same diffusion resistance. In one variant, the fluorine stays uniformly in an outer layer of thickness w while fluorine-free oxide grows beneath it. The theorems are algebra and calculus steps of this model.
-/

open Real

namespace SiliconOxidationWithARetainedFluorine

/-- For the flux J = Cs/(1/k + ell/D0), the drop in oxidant concentration from the outer surface to the interface, Cs − J/k, equals the diffusive drop J·ell/D0. -/
theorem series_resistance_flux_satisfies_concentration_drop (D0 k Cs ell : ℝ) (hD0 : 0 < D0) (hk : 0 < k) (hCs : 0 < Cs) (hell : 0 < ell) :
    Cs - Cs / (1 / k + ell / D0) / k = Cs / (1 / k + ell / D0) * ell / D0 := by
  field_simp
  ring

/-- For the flux J = Cs/(1/k + ell/D0), the growth rate J/N equals B/(A + 2·ell), where A = 2·D0/k and B = 2·D0·Cs/N. -/
theorem growth_rate_in_linear_parabolic_constants (D0 k Cs N ell : ℝ) (hD0 : 0 < D0) (hk : 0 < k) (hCs : 0 < Cs) (hN : 0 < N)
    (hell : 0 < ell) :
    Cs / (1 / k + ell / D0) / N = 2 * D0 * Cs / N / (2 * D0 / k + 2 * ell) := by
  field_simp

/-- At positive scaled thickness u, the derivative of u⁴/(1 + u)² with respect to u is (4u³ + 2u⁴)/(1 + u)³. -/
theorem deriv_fourth_power_over_one_add_squared (u : ℝ) (hu : 0 < u) :
    deriv (fun u ↦ u ^ 4 / (1 + u) ^ 2) u = (4 * u ^ 3 + 2 * u ^ 4) / (1 + u) ^ 3 := by
  have hder : HasDerivAt (fun u ↦ u ^ 4 / (1 + u) ^ 2) _ u :=
    ((hasDerivAt_id' _).fun_pow 4).fun_div (((hasDerivAt_id' _).const_add 1).fun_pow 2) (by positivity)
  rw [hder.deriv]
  field_simp
  ring

/-- The equivalent thickness w²/(w + q) of the fluorinated layer plus the thickness x − w of the fluorine-free oxide beneath it equals the total thickness x reduced by q·w/(q + w). -/
theorem equivalent_thickness_with_confined_fluorine_layer (x q w : ℝ) (hx : 0 < x) (hq : 0 < q) (hw : 0 < w) :
    w ^ 2 / (w + q) + x - w = x - q * w / (q + w) := by
  field_simp
  ring

end SiliconOxidationWithARetainedFluorine
